import Mathlib

/-!
# Torsion of a round tube, closed and slit lengthwise

A straight, homogeneous, isotropic, linearly elastic round tube is twisted uniformly, and its sections are free to warp. Its torsion constant is the torque divided by the shear modulus and the twist per unit length. The wall thickness is t, the mean radius is x, and the mean circumference is b.

For the tube slit along one generator, a lower bound on the torsion constant uses the trial function f = (t²/4 − ν²)·g(s). Here ν is the radial distance from the mean circle, counted positive outwards, and s is the arc length along that circle from one face of the cut to the other. The function g rises linearly from 0 to 1 over a length t at each face and equals 1 in between. The thickness is at most the mean radius. The bound needs an upper estimate of the integral of |∇f|² over the section.
-/

open Real

namespace TorsionOfARoundTubeClosed

/-- The torsion constant of the closed tube, π/2 times the difference of the fourth powers of the outer and inner radii, equals the thin-wall value 2πx³t times the factor 1 + t²/(4x²). -/
theorem closed_tube_torsion_constant_eq_thin_wall_value_mul_correction (x t : ℝ) (hx : 0 < x) (ht : 0 < t) :
    π / 2 * ((x + t / 2) ^ 4 - (x - t / 2) ^ 4) = 2 * π * x ^ 3 * t * (1 + t ^ 2 / (4 * x ^ 2)) := by
  field_simp
  ring

/-- The radial part of the integral of |∇f|², t³/3·(b − 4t/3), and the upper estimate of its circumferential part, (2/t)·2·t⁵/30, add up to t³/3·(b − 14t/15). -/
theorem slit_tube_gradient_estimate_sum (t b : ℝ) (ht : 0 < t) (hb : 0 < b) :
    t ^ 3 / 3 * (b - 4 * t / 3) + 2 / t * 2 * t ^ 5 / 30 = t ^ 3 / 3 * (b - 14 * t / 15) := by
  field_simp
  ring

end TorsionOfARoundTubeClosed
